import Mathlib

/-!
# Holding current of a shunted parasitic CMOS latch

A parasitic npn–pnp pair in CMOS forms a latch, with resistors shunting both emitter junctions. Premises: steady state, Ebers–Moll transistors, constant gains, fixed emitter voltages V_BEn and V_BEp, no series resistance, avalanche or added leakage. The holding current Hs is the supply current at which the shared collector junction has zero bias.

n and p are the npn and pnp common-emitter gains, aln and alp their common-base gains; u = 1/n, v = 1/p, and t scales u and v together. s = V_BEn/R_s and w = V_BEp/R_w are the substrate and well shunt currents. A1 and B1 are the plateau and the coefficient of 1/(np − 1) in Hs at fixed p; A2 and B2 are those at fixed n. For the npn, ef = exp(V_BEn/V_T), er = exp(V_BC/V_T), with collector forward bias V_BC and thermal voltage V_T; br is its reverse common-emitter gain.
-/

open Real

namespace HoldingCurrentOfAShuntedParasitic

/-- For the Ebers–Moll npn transistor, with currents in units of the transport saturation current, the collector current minus n/(n + 1) times the emitter current equals −(er − 1)(1/(n + 1) + 1/br), which does not contain the emitter voltage. -/
theorem collector_current_minus_alpha_emitter_current (n ef er br : ℝ) (hn : 0 < n) (hef : 0 < ef) (her : 0 < er) (hbr : 0 < br) :
    ef - er - (er - 1) / br - n / (n + 1) * (ef - er + (ef - 1) / n) = (-(er - 1)) * (1 / (n + 1) + 1 / br) := by
  field_simp
  ring

/-- The sum of the two common-base gains minus 1 equals (np − 1)/((p + 1)(n + 1)). -/
theorem alpha_sum_minus_one_in_common_emitter_gains (n p aln alp : ℝ) (hn : 0 < n) (hp : 0 < p) (ealn : aln = n / (n + 1))
    (ealp : alp = p / (p + 1)) :
    alp + aln - 1 = (n * p - 1) / ((p + 1) * (n + 1)) := by
  subst ealp ealn
  field_simp
  ring

/-- The holding current written with common-base gains, (alp·w + aln·s)/(alp + aln − 1), equals its form in common-emitter gains, (p(n + 1)w + n(p + 1)s)/(np − 1). -/
theorem holding_current_alpha_and_beta_forms_agree (n p w s Hs aln alp : ℝ) (hn : 0 < n) (hp : 0 < p) (hw : 0 < w) (hs : 0 < s)
    (hne : n * p - 1 ≠ 0) (hne1 : alp + aln - 1 ≠ 0)
    (eHs : Hs = (p * (n + 1) * w + n * (p + 1) * s) / (n * p - 1)) (ealn : aln = n / (n + 1))
    (ealp : alp = p / (p + 1)) :
    (alp * w + aln * s) / (alp + aln - 1) = Hs := by
  subst ealp ealn eHs
  field_simp
  ring

/-- The holding current divided by the substrate shunt current is K(1 + r/r*), where K = n(p + 1)/(np − 1), r = w/s and r* = aln/alp. -/
theorem holding_current_dimensionless_form (n p w s Hs aln alp : ℝ) (hn : 0 < n) (hp : 0 < p) (hw : 0 < w) (hs : 0 < s)
    (hne : n * p - 1 ≠ 0) (eHs : Hs = (p * (n + 1) * w + n * (p + 1) * s) / (n * p - 1))
    (ealn : aln = n / (n + 1)) (ealp : alp = p / (p + 1)) :
    Hs / s = n * (p + 1) / (n * p - 1) * (1 + w / s / (aln / alp)) := by
  subst ealp ealn eHs
  field_simp
  ring

/-- The quantity −(s/Hs)·∂Hs/∂s, which at fixed emitter voltages is the logarithmic sensitivity of the holding current to the substrate resistance, equals −1/(1 + r/r*), with r = w/s and r* = aln/alp. -/
theorem holding_current_sensitivity_to_substrate_shunt (n p w s Hs aln alp : ℝ) (hn : 0 < n) (hp : 0 < p) (hw : 0 < w) (hs : 0 < s)
    (hne : n * p - 1 ≠ 0) (hne1 : Hs ≠ 0)
    (eHs : Hs = (p * (n + 1) * w + n * (p + 1) * s) / (n * p - 1)) (ealn : aln = n / (n + 1))
    (ealp : alp = p / (p + 1)) :
    (-s) * deriv (fun s ↦ (p * (n + 1) * w + n * (p + 1) * s) / (n * p - 1)) s / Hs = (-1) / (1 + w / s / (aln / alp)) := by
  subst ealp ealn eHs
  have hder : HasDerivAt (fun s ↦ (p * (n + 1) * w + n * (p + 1) * s) / (n * p - 1)) _ s :=
    (((hasDerivAt_id' _).const_mul (n * (p + 1))).const_add (p * (n + 1) * w)).div_const (n * p - 1)
  rw [hder.deriv]
  field_simp
  ring

/-- The holding current minus both shunt currents equals ((p + 1)w + (n + 1)s)/(np − 1). -/
theorem holding_current_minus_shunt_currents (n p w s Hs : ℝ) (hn : 0 < n) (hp : 0 < p) (hw : 0 < w) (hs : 0 < s)
    (hne : n * p - 1 ≠ 0) (eHs : Hs = (p * (n + 1) * w + n * (p + 1) * s) / (n * p - 1)) :
    Hs - w - s = ((p + 1) * w + (n + 1) * s) / (n * p - 1) := by
  subst eHs
  grind

/-- In terms of the inverse gains u and v, the holding current is ((1 + u)w + (1 + v)s)/(1 − uv). -/
theorem holding_current_in_inverse_gains (w s u v : ℝ) (hw : 0 < w) (hs : 0 < s) (hu : 0 < u) (hv : 0 < v)
    (hne : 1 / u * (1 / v) - 1 ≠ 0) (hne1 : 1 - u * v ≠ 0) :
    (1 / v * (1 / u + 1) * w + 1 / u * (1 / v + 1) * s) / (1 / u * (1 / v) - 1) = ((1 + u) * w + (1 + v) * s) / (1 - u * v) := by
  field_simp

/-- With both inverse gains scaled by t, the derivative of the holding current with respect to t at t = 0 is uw + vs. This first-order term is the well shunt current over the npn gain plus the substrate shunt current over the pnp gain. -/
theorem holding_current_first_order_in_inverse_gains (w s u v : ℝ) (hw : 0 < w) (hs : 0 < s) (hu : 0 < u) (hv : 0 < v)
    (hne : 1 - 0 ^ 2 * u * v ≠ 0) :
    deriv (fun t ↦ ((1 + t * u) * w + (1 + t * v) * s) / (1 - t ^ 2 * u * v)) 0 = u * w + v * s := by
  have hder : HasDerivAt (fun t ↦ ((1 + t * u) * w + (1 + t * v) * s) / (1 - t ^ 2 * u * v)) _ 0 :=
    (((((hasDerivAt_id' _).mul_const u).const_add 1).mul_const w).fun_add ((((hasDerivAt_id' _).mul_const v).const_add 1).mul_const s)).fun_div (((((hasDerivAt_id' _).fun_pow 2).mul_const u).mul_const v).const_sub 1) (by positivity)
  rw [hder.deriv]
  ring

/-- The holding current equals A1 + B1/(np − 1), where A1 = w + (1 + 1/p)s and B1 = (1 + p)(w + s/p) do not contain the npn gain. -/
theorem holding_current_plateau_plus_pole_in_npn_gain (n p w s A1 B1 Hs : ℝ) (hn : 0 < n) (hp : 0 < p) (hw : 0 < w) (hs : 0 < s)
    (hne : n * p - 1 ≠ 0) (eA1 : A1 = w + (1 + 1 / p) * s) (eB1 : B1 = (1 + p) * (w + s / p))
    (eHs : Hs = (p * (n + 1) * w + n * (p + 1) * s) / (n * p - 1)) :
    Hs = A1 + B1 / (n * p - 1) := by
  subst eHs eB1 eA1
  grind

/-- The ratio B1/A1 of pole coefficient to plateau equals (1 + p)(1 + pr)/(1 + p + pr), where r = w/s is the ratio of the shunt currents. -/
theorem pole_coefficient_to_plateau_ratio_at_fixed_pnp_gain (p w s A1 B1 : ℝ) (hp : 0 < p) (hw : 0 < w) (hs : 0 < s) (eA1 : A1 = w + (1 + 1 / p) * s)
    (eB1 : B1 = (1 + p) * (w + s / p)) :
    B1 / A1 = (1 + p) * (1 + p * w / s) / (1 + p + p * w / s) := by
  subst eB1 eA1
  field_simp
  ring

/-- At zero well shunt current, the expression (1 + B1/A1)/p for the npn gain at which plateau and pole term are equal reduces to 2/p. -/
theorem npn_crossover_gain_at_zero_well_shunt_current (p s : ℝ) (hp : 0 < p) (hs : 0 < s) (hne : 0 + (1 + 1 / p) * s ≠ 0) :
    (1 + (1 + p) * (0 + s / p) / (0 + (1 + 1 / p) * s)) / p = 2 / p := by
  field_simp
  ring

/-- The holding current equals A2 + B2/(np − 1), where A2 = s + (1 + 1/n)w and B2 = (1 + n)(s + w/n) do not contain the pnp gain. -/
theorem holding_current_plateau_plus_pole_in_pnp_gain (n p w s A2 B2 Hs : ℝ) (hn : 0 < n) (hp : 0 < p) (hw : 0 < w) (hs : 0 < s)
    (hne : n * p - 1 ≠ 0) (eA2 : A2 = s + (1 + 1 / n) * w) (eB2 : B2 = (1 + n) * (s + w / n))
    (eHs : Hs = (p * (n + 1) * w + n * (p + 1) * s) / (n * p - 1)) :
    Hs = A2 + B2 / (n * p - 1) := by
  subst eHs eB2 eA2
  grind

end HoldingCurrentOfAShuntedParasitic
